import Mathlib

/-!
# Large grains growing into a coarsening copper matrix: growth time and net driving pressure

Cylindrical grains spanning a copper film grow from radius zero into a fine-grained matrix whose mean linear intercept coarsens as L² = L₀² + Kt. The matrix boundaries are isotropically oriented, with energy γ per area, and store the energy 2γ/L per volume. With this as the sole driving pressure and boundary mobility M, the radius obeys dR/dt = 2Mγ/L, so R = (4Mγ/K)(L − L₀). This growth law omits the energy of the grain's own side wall, also γ per area.

In both theorems r is the grain radius R. In the first, k is the coarsening constant K, l is the initial intercept L₀, and q is the product Mγ. In the second, l is the current intercept L, held fixed in the derivative with respect to r, and g is γ. All these quantities are positive.
-/

open Real

namespace LargeGrainsGrowingIntoACoarsening

/-- The time (L² − l²)/k at which the matrix intercept reaches L = l + kr/(4q), its value at grain radius r, equals lr/(2q) + kr²/(16q²). The first term is the growth time in a matrix that stays at l, and the second is the delay due to coarsening. -/
theorem growth_time_eq_fixed_matrix_time_add_coarsening_delay (k l q r : ℝ) (hk : 0 < k) (hl : 0 < l) (hq : 0 < q) (hr : 0 < r) :
    ((l + k * r / (4 * q)) ^ 2 - l ^ 2) / k = l * r / (2 * q) + k * r ^ 2 / (16 * q ^ 2) := by
  field_simp
  ring

/-- Per unit film thickness, the net energy released by a cylindrical grain is (2g/l)πr² − 2πrg. Its derivative with respect to r at fixed l, divided by the circumference 2πr, gives the net driving pressure 2g/l − g/r. -/
theorem net_pressure_eq_matrix_pressure_sub_own_boundary_term (l r g : ℝ) (hl : 0 < l) (hr : 0 < r) (hg : 0 < g) :
    deriv (fun r ↦ 2 * g / l * π * r ^ 2 - 2 * π * r * g) r / (2 * π * r) = 2 * g / l - g / r := by
  have hder : HasDerivAt (fun r ↦ 2 * g / l * π * r ^ 2 - 2 * π * r * g) _ r :=
    (((hasDerivAt_id' _).fun_pow 2).const_mul (2 * g / l * π)).fun_sub (((hasDerivAt_id' _).const_mul (2 * π)).mul_const g)
  rw [hder.deriv]
  field_simp
  ring

end LargeGrainsGrowingIntoACoarsening
